import Mathlib

/-!
# Photoplating of nickel on p-type GaAs: growth ratios and dissolution

Nickel is plated on p-type GaAs by light that crosses the growing metal film in a single pass. Irradiance and wavelength are constant in time. The thickness h is counted from the metal present at t = 0 in a reference specimen. Light-driven growth has the rate v·exp(−b·h), where b is the attenuation coefficient of light intensity in the metal and v is the light-driven rate at h = 0. Without dissolution, the reference specimen has exp(b·h) = 1 + x, where x = b·v·t is the dimensionless plating time and t is the time. A second specimen receives r times the irradiance, or starts with the extra thickness d. With dissolution, the metal loses thickness at the constant rate s, so that dh/dt = v·exp(−b·h) − s; us is then the value of exp(b·h) at time t for a film that starts at h = 0.
-/

open Real

namespace PhotoplatingOfNickelOnPType

/-- When the plating time is made ten times longer, exp(b·h) grows by the factor (1 + 10·x)/(1 + x). This factor equals 10 − 9/(1 + x). -/
theorem growth_ratio_for_tenfold_time (x : ℝ) (hx : 0 < x) :
    (1 + 10 * x) / (1 + x) = 10 - 9 / (1 + x) := by
  field_simp
  ring

/-- After equal plating times, exp(b·h) under r times the irradiance is (1 + r·x)/(1 + x) times its value in the reference specimen. This ratio equals r − (r − 1)/(1 + x). -/
theorem growth_ratio_for_r_fold_irradiance (x r : ℝ) (hx : 0 < x) (hr : 0 < r) :
    (1 + r * x) / (1 + x) = r - (r - 1) / (1 + x) := by
  field_simp
  ring

/-- After equal plating times, exp(b·h) for a film that starts with the extra thickness d is (exp(b·d) + x)/(1 + x) times its value in the reference specimen. This ratio equals 1 + (exp(b·d) − 1)/(1 + x). -/
theorem growth_ratio_for_thicker_start (x b d : ℝ) (hx : 0 < x) (hb : 0 < b) (hd : 0 < d) :
    (exp (b * d) + x) / (1 + x) = 1 + (exp (b * d) - 1) / (1 + x) := by
  field_simp
  ring

/-- For a film that dissolves at the constant rate s, the expression v/s − (v/s − 1)·exp(−b·s·t) for exp(b·h) has the time derivative b·v − b·s·us. -/
theorem growth_with_dissolution_satisfies_linear_rate_equation (b v t s us : ℝ) (hb : 0 < b) (hv : 0 < v) (ht : 0 < t) (hs : 0 < s)
    (eus : us = v / s - (v / s - 1) * exp ((-b) * s * t)) :
    deriv (fun t ↦ v / s - (v / s - 1) * exp ((-b) * s * t)) t = b * v - b * s * us := by
  subst eus
  have hder : HasDerivAt (fun t ↦ v / s - (v / s - 1) * exp ((-b) * s * t)) _ t :=
    (((hasDerivAt_id' _).const_mul ((-b) * s)).exp.const_mul (v / s - 1)).const_sub (v / s)
  rw [hder.deriv]
  field_simp
  ring

end PhotoplatingOfNickelOnPType
